import Mathlib

/-!
# Short-range order in a three-species alloy: diffuse intensity and lattice sum

Three species share the sites of a rigid fcc lattice with cubic parameter a. Their site fractions are z1, z2, z3 and their real scattering amplitudes F1, F2, F3. The probability of species i and j at separation R is zᵢzⱼ[1 − αᵢⱼ(R)]; y11 to y33 are the Fourier transforms αᵢⱼ(k) at one wavevector k, with R = 0 included. The sum rules Σⱼ zⱼyᵢⱼ = 0 fix y11, y22 and y33, and y12, y13, y23 are taken as positive. Ifull is the diffuse intensity per site, in units of squared amplitude.

Exchange energies act between nearest and second neighbours, and rr is the ratio of the second-neighbour to the nearest-neighbour ones, here positive. The lattice sum φ(k) adds cos(k·R) over the nearest neighbours and rr·cos(k·R) over the second neighbours. The angles π, 0, 0 are the values of kⱼa/2 at k = (2π/a)(1,0,0).
-/

open Real

namespace ShortRangeOrderInAThree

/-- With the diagonal short-range-order parameters fixed by the sum rules, the diffuse intensity per site equals a sum over the three unlike pairs. Each pair contributes the product of its site fractions, its squared amplitude difference and its short-range-order parameter. -/
theorem diffuse_intensity_eq_sum_over_unlike_pairs (z1 z2 z3 F1 F2 F3 y12 y13 y23 y11 y22 y33 Ifull : ℝ) (hz1 : 0 < z1) (hz2 : 0 < z2)
    (hz3 : 0 < z3) (hF1 : 0 < F1) (hF2 : 0 < F2) (hF3 : 0 < F3) (hy12 : 0 < y12)
    (hy13 : 0 < y13) (hy23 : 0 < y23) (ey11 : y11 = (-(z2 * y12 + z3 * y13)) / z1)
    (ey22 : y22 = (-(z1 * y12 + z3 * y23)) / z2) (ey33 : y33 = (-(z1 * y13 + z2 * y23)) / z3)
    (eIfull : Ifull = -(z1 ^ 2 * F1 ^ 2 * y11 + z2 ^ 2 * F2 ^ 2 * y22 + z3 ^ 2 * F3 ^ 2 * y33 + 2 * z1 * z2 * F1 * F2 * y12 + 2 * z1 * z3 * F1 * F3 * y13 + 2 * z2 * z3 * F2 * F3 * y23)) :
    Ifull = z1 * z2 * (F1 - F2) ^ 2 * y12 + z1 * z3 * (F1 - F3) ^ 2 * y13 + z2 * z3 * (F2 - F3) ^ 2 * y23 := by
  subst eIfull ey33 ey22 ey11
  field_simp
  ring

/-- At the wavevector (2π/a)(1,0,0), the lattice sum φ over nearest and second neighbours equals −4 + 6·rr. -/
theorem lattice_sum_at_100 (rr : ℝ) (hrr : 0 < rr) :
    4 * (cos π * cos 0 + cos 0 * cos 0 + cos 0 * cos π) + 2 * rr * (cos (2 * π) + cos (2 * 0) + cos (2 * 0)) = (-4) + 6 * rr := by
  simp
  ring

end ShortRangeOrderInAThree
